import Mathlib

/-!
# Conduction and displacement current in a charged oxide film

An oxide film of permittivity p lies on a grounded metal electrode. Its free surface receives positive charge at time zero; above the film there is no field and, after charging, no current. Depth x runs from the free surface towards the electrode, the field counts as positive in that direction, and y is the time.

Two models are treated. In the drift model, the charge starts in a layer of thickness w with uniform density and moves with constant mobility k, without traps, diffusion or other carriers. G0 is the initial field between this layer and the electrode, and field is the field at depth x and time y within the charge layer.

In the ohmic model, the charge sits at the surface and the film has uniform, constant conductivity q1 and thickness L. U is the initial surface potential and ohmic the surface potential at time y.
-/

open Real

namespace ConductionAndDisplacementCurrentInA

/-- For the field x / (k y + w / G0) in the drifting charge layer, the conduction and displacement current densities add up to zero. -/
theorem drift_conduction_add_displacement_current_eq_zero (x y k w G0 p field : ℝ) (hx : 0 < x) (hy : 0 < y) (hk : 0 < k) (hw : 0 < w)
    (hG0 : 0 < G0) (hp : 0 < p) (efield : field = x / (k * y + w / G0)) :
    p * deriv (fun x ↦ x / (k * y + w / G0)) x * k * field + p * deriv (fun y ↦ x / (k * y + w / G0)) y = 0 := by
  subst efield
  have hder1 : HasDerivAt (fun x ↦ x / (k * y + w / G0)) _ x :=
    (hasDerivAt_id' _).div_const (k * y + w / G0)
  have hder2 : HasDerivAt (fun y ↦ x / (k * y + w / G0)) _ y :=
    (hasDerivAt_const _ x).fun_div (((hasDerivAt_id' _).const_mul k).add_const (w / G0)) (by positivity)
  rw [hder1.deriv, hder2.deriv]
  field_simp
  ring

/-- At time zero, the field expression for the charge layer equals G0 x / w, which is proportional to depth. -/
theorem drift_initial_field_eq_linear_in_depth (x k w G0 : ℝ) (hx : 0 < x) (hk : 0 < k) (hw : 0 < w) (hG0 : 0 < G0)
    (hne : k * 0 + w / G0 ≠ 0) :
    x / (k * 0 + w / G0) = G0 * x / w := by
  field_simp
  ring

/-- For a surface potential that decays exponentially from U with rate constant q1 / p, the conduction and displacement current densities in the ohmic film add up to zero. -/
theorem ohmic_conduction_add_displacement_current_eq_zero (y L U q1 p ohmic : ℝ) (hy : 0 < y) (hL : 0 < L) (hU : 0 < U) (hq1 : 0 < q1) (hp : 0 < p)
    (eohmic : ohmic = U * exp ((-q1) * y / p)) :
    q1 * ohmic / L + p * deriv (fun y ↦ U * exp ((-q1) * y / p) / L) y = 0 := by
  subst eohmic
  have hder : HasDerivAt (fun y ↦ U * exp ((-q1) * y / p) / L) _ y :=
    ((((hasDerivAt_id' _).const_mul (-q1)).div_const p).exp.const_mul U).div_const L
  rw [hder.deriv]
  field_simp
  ring

end ConductionAndDisplacementCurrentInA
